import Mathlib

/-!
# Arrhenius factor and parabolic oxide growth on a copper pad in reflow

A copper pad oxidizes in air as it passes through the temperature spike of a reflow oven. The square of the oxide thickness is assumed to grow at a rate that depends on temperature alone and is proportional to the Arrhenius factor exp(−a/T). Here T is the absolute temperature and a = E/R is the molar activation energy E divided by the gas constant R.

For growth at the constant peak temperature, g is the initial oxide thickness, z is the rate of increase of the squared thickness, and q is the time spent at that temperature. The oxide thickness is then √(g² + z·q).
-/

open Real

namespace ArrheniusFactorAndParabolicOxideGrowth

/-- The derivative of (T²/a)·exp(−a/T) with respect to the temperature T is the Arrhenius factor exp(−a/T) times 1 + 2T/a. -/
theorem deriv_temperature_sq_div_mul_arrhenius_factor (T a : ℝ) (hT : 0 < T) (ha : 0 < a) :
    deriv (fun T ↦ T ^ 2 / a * exp ((-a) / T)) T = exp ((-a) / T) * (1 + 2 * T / a) := by
  have hder : HasDerivAt (fun T ↦ T ^ 2 / a * exp ((-a) / T)) _ T :=
    (((hasDerivAt_id' _).fun_pow 2).div_const a).fun_mul ((hasDerivAt_const _ (-a)).fun_div (hasDerivAt_id' _) (by positivity)).exp
  rw [hder.deriv]
  field_simp
  ring

/-- The derivative of the oxide thickness √(g² + z·q) with respect to the time q at peak temperature is the growth constant z divided by twice the thickness. -/
theorem deriv_parabolic_oxide_thickness (g z q : ℝ) (hg : 0 < g) (hz : 0 < z) (hq : 0 < q) :
    deriv (fun q ↦ √(g ^ 2 + z * q)) q = z / (2 * √(g ^ 2 + z * q)) := by
  have hder : HasDerivAt (fun q ↦ √(g ^ 2 + z * q)) _ q :=
    (((hasDerivAt_id' _).const_mul z).const_add (g ^ 2)).sqrt (by positivity)
  rw [hder.deriv]
  ring

end ArrheniusFactorAndParabolicOxideGrowth
